import Mathlib

/-!
# Metal uptake and mass gain on a hydroxylated oxide surface

A reactant MLₙ binds to an oxide surface by ligand exchange: each bound metal atom consumes at least one and at most jj OH groups and releases one HL for each. Here n is the number of ligands per reactant molecule, oh the number of OH groups per unit area before the pulse, and cl the largest number of retained ligands per unit area. The masses of a metal atom, a ligand and a hydrogen atom are mM, mL and mH.

With 2 ≤ jj < n and sufficient reactant, the maximum metal uptake per area is oh up to oh = cl/(n − 1) (hydroxyl-limited), then (cl + oh)/n up to oh = jj·cl/(n − jj) (ligand-limited), and constant beyond. In the first two ranges all OH is consumed at maximum uptake. The mass gain per area is the mass of the reactant bound minus that of the HL released.
-/

open Real

namespace MetalUptakeAndMassGainOn

/-- The ligand-limited range of OH density, from cl/(n − 1) to jj·cl/(n − jj), has the width n(jj − 1)cl/((n − jj)(n − 1)). -/
theorem width_of_ligand_limited_range (n jj cl : ℝ) (hn : 0 < n) (hjj : 0 < jj) (hcl : 0 < cl) (hne : n - jj ≠ 0)
    (hne1 : n - 1 ≠ 0) (hne2 : (n - jj) * (n - 1) ≠ 0) :
    jj * cl / (n - jj) - cl / (n - 1) = n * (jj - 1) * cl / ((n - jj) * (n - 1)) := by
  field_simp
  ring

/-- With the hydroxyl-limited uptake oh, the derivative of the mass gain per area with respect to the OH density is mM + (n − 1)mL − mH. -/
theorem deriv_mass_gain_hydroxyl_limited (n oh mM mL mH : ℝ) (hn : 0 < n) (hoh : 0 < oh) (hmM : 0 < mM) (hmL : 0 < mL)
    (hmH : 0 < mH) :
    deriv (fun oh ↦ (mM + n * mL) * oh - (mL + mH) * oh) oh = mM + (n - 1) * mL - mH := by
  have hder : HasDerivAt (fun oh ↦ (mM + n * mL) * oh - (mL + mH) * oh) _ oh :=
    ((hasDerivAt_id' _).const_mul (mM + n * mL)).fun_sub ((hasDerivAt_id' _).const_mul (mL + mH))
  rw [hder.deriv]
  ring

/-- With the ligand-limited uptake (cl + oh)/n, the derivative of the mass gain per area with respect to the OH density is mM/n − mH. -/
theorem deriv_mass_gain_ligand_limited (n oh cl mM mL mH : ℝ) (hn : 0 < n) (hoh : 0 < oh) (hcl : 0 < cl) (hmM : 0 < mM)
    (hmL : 0 < mL) (hmH : 0 < mH) :
    deriv (fun oh ↦ (mM + n * mL) * (cl + oh) / n - (mL + mH) * oh) oh = mM / n - mH := by
  have hder : HasDerivAt (fun oh ↦ (mM + n * mL) * (cl + oh) / n - (mL + mH) * oh) _ oh :=
    ((((hasDerivAt_id' _).const_add cl).const_mul (mM + n * mL)).div_const n).fun_sub ((hasDerivAt_id' _).const_mul (mL + mH))
  rw [hder.deriv]
  field_simp
  ring

end MetalUptakeAndMassGainOn
